import Mathlib

/-!
# Effective stiffness of a periodic stack of two isotropic elastic layers

A periodic stack alternates flat, perfectly bonded, isotropic, linear elastic layers a and b, with thickness fractions 1 − w and w. Axis 3 is the stack normal; shear strains are engineering strains. The layers have shear moduli ga, gb (G) and longitudinal moduli la, lb (M), so each has C₁₃ = M − 2G.

With ⟨·⟩ the thickness average and stars marking effective stiffnesses, the layer-averaging formulas are taken as premises:
Ax = ⟨G⟩ = C₆₆*, the in-plane shear stiffness;
Hx = 1/⟨1/G⟩ = C₄₄*, the out-of-plane shear stiffness;
Sx = ⟨1/M⟩ = 1/C₃₃*;
Rx = ⟨(M − 2G)/M⟩, so Rx/Sx = C₁₃*;
Tx = ⟨G/M⟩;
C11x = ⟨M − (M − 2G)²/M⟩ + Rx²/Sx = C₁₁*, the in-plane longitudinal stiffness.
The layer moduli and w are positive; ⟨1/G⟩ and Sx are nonzero.
-/

open Real

namespace EffectiveStiffnessOfAPeriodicStack

/-- The shear modulus ga of layer a satisfies a quadratic equation whose coefficients contain only the thickness fraction and the two effective shear stiffnesses: (1 − w)·ga² + (1 − w)·C₆₆*·C₄₄* = [C₆₆* + (1 − 2w)·C₄₄*]·ga. -/
theorem layer_shear_modulus_satisfies_quadratic (ga gb w Ax Hx : ℝ) (hga : 0 < ga) (hgb : 0 < gb) (hw : 0 < w)
    (hne : (1 - w) / ga + w / gb ≠ 0) (eAx : Ax = (1 - w) * ga + w * gb)
    (eHx : Hx = 1 / ((1 - w) / ga + w / gb)) :
    (1 - w) * ga ^ 2 + (1 - w) * Ax * Hx = (Ax + (1 - 2 * w) * Hx) * ga := by
  subst eHx eAx
  grind

/-- The effective in-plane longitudinal stiffness is C₁₁* = 4C₆₆* − 4[(ga + gb)·⟨G/M⟩ − ga·gb·⟨1/M⟩] + (C₁₃*)²/C₃₃*. -/
theorem effective_c11_from_shear_moduli_and_averages (ga gb la lb w Ax Rx Sx C11x Tx : ℝ) (hga : 0 < ga) (hgb : 0 < gb) (hla : 0 < la)
    (hlb : 0 < lb) (hw : 0 < w) (hne : Sx ≠ 0) (eAx : Ax = (1 - w) * ga + w * gb)
    (eRx : Rx = (1 - w) * (la - 2 * ga) / la + w * (lb - 2 * gb) / lb)
    (eSx : Sx = (1 - w) / la + w / lb)
    (eC11x : C11x = (1 - w) * (la - (la - 2 * ga) ^ 2 / la) + w * (lb - (lb - 2 * gb) ^ 2 / lb) + Rx ^ 2 / Sx)
    (eTx : Tx = (1 - w) * ga / la + w * gb / lb) :
    C11x = 4 * Ax - 4 * ((ga + gb) * Tx - ga * gb * Sx) + (Rx / Sx) ^ 2 * Sx := by
  subst eTx eC11x eSx eRx eAx
  field_simp
  ring

end EffectiveStiffnessOfAPeriodicStack
